import Mathlib

/-!
# Viscous growth of a gas bubble in the wall of a silica crucible

A spherical bubble of fixed ideal-gas content lies in unbounded, incompressible Newtonian silica (viscosity eta, density rho, surface tension gam) at constant temperature and ambient pressure P. The flow is radial and creeping. The bubble has radius Rb, with first and second time derivatives Rd and Rdd, and gas pressure C/Rb³. At distance r from its centre the silica has velocity u = Rb²·Rd/r² and acceleration acc. The growth law, taken as given, sets Rd equal to Fr = Rb(C/Rb³ − P − 2·gam/Rb)/(4·eta). Qs abbreviates P·Rb³ + 2·gam·Rb².

R0s and Rf are the initial and final radii, x = Rb/Rf, and sg = 2·gam/(P·Rf) is the final capillary pressure divided by P. Further, aa = 1+sg, qq = x²+aa·x+aa, and taus = 4·eta/(P(3+2·sg)) is the relaxation time. Y3 is the cubed radius at time t without surface tension.
-/

open Real

namespace ViscousGrowthOfAGasBubble

/-- Around a growing bubble, the radial rate of strain ∂u/∂r equals −2 times the tangential rate of strain u/r. -/
theorem radial_strain_rate_eq_neg_two_tangential (r Rb Rd u : ℝ) (hr : 0 < r) (hRb : 0 < Rb) (hRd : 0 < Rd) (eu : u = Rb ^ 2 * Rd / r ^ 2) :
    deriv (fun r ↦ Rb ^ 2 * Rd / r ^ 2) r = (-2) * u / r := by
  subst eu
  have hder : HasDerivAt (fun r ↦ Rb ^ 2 * Rd / r ^ 2) _ r :=
    (hasDerivAt_const _ (Rb ^ 2 * Rd)).fun_div ((hasDerivAt_id' _).fun_pow 2) (by positivity)
  rw [hder.deriv]
  field_simp
  ring

/-- With pressure P in the silica, the radial stress −P + 2·eta·∂u/∂r at the surface of a growing bubble equals −P − 4·eta·Rd/Rb. -/
theorem radial_stress_at_bubble_surface (Rb Rd eta P : ℝ) (hRb : 0 < Rb) (hRd : 0 < Rd) (heta : 0 < eta) (hP : 0 < P) :
    (-P) + 2 * eta * deriv (fun r ↦ Rb ^ 2 * Rd / r ^ 2) Rb = (-P) - 4 * eta * Rd / Rb := by
  have hder : HasDerivAt (fun r ↦ Rb ^ 2 * Rd / r ^ 2) _ Rb :=
    (hasDerivAt_const _ (Rb ^ 2 * Rd)).fun_div ((hasDerivAt_id' _).fun_pow 2) (by positivity)
  rw [hder.deriv]
  field_simp
  ring

/-- At the rate Fr given by the growth law, the power of the gas less the power spent against the ambient pressure and surface tension equals 16π·eta·Rb·Fr², the expression for the viscous dissipation. -/
theorem growth_law_satisfies_power_balance (Rb eta gam P C Fr : ℝ) (hRb : 0 < Rb) (heta : 0 < eta) (hgam : 0 < gam) (hP : 0 < P)
    (hC : 0 < C) (eFr : Fr = Rb * (C / Rb ^ 3 - P - 2 * gam / Rb) / (4 * eta)) :
    4 * π * Rb ^ 2 * Fr * (C / Rb ^ 3 - P - 2 * gam / Rb) = 16 * π * eta * Rb * Fr ^ 2 := by
  subst eFr
  field_simp
  ring

/-- At fixed gas content the growth rate equals (C − Qs)/(4·eta·Rb²), where Qs is the cubic P·Rb³ + 2·gam·Rb². -/
theorem growth_rate_in_terms_of_cubic (Rb eta gam P C Fr Qs : ℝ) (hRb : 0 < Rb) (heta : 0 < eta) (hgam : 0 < gam) (hP : 0 < P)
    (hC : 0 < C) (eFr : Fr = Rb * (C / Rb ^ 3 - P - 2 * gam / Rb) / (4 * eta))
    (eQs : Qs = P * Rb ^ 3 + 2 * gam * Rb ^ 2) :
    Fr = (C - Qs) / (4 * eta * Rb ^ 2) := by
  subst eQs eFr
  field_simp
  ring

/-- With Rb = x·Rf, C = aa·P·Rf³ and gam = sg·P·Rf/2, the growth rate divided by Rf equals (1 − x)·qq/((3 + 2·sg)·taus·x²). -/
theorem scaled_growth_rate_factorises (eta P Rf sg x aa qq taus : ℝ) (heta : 0 < eta) (hP : 0 < P) (hRf : 0 < Rf)
    (hsg : 0 < sg) (hx : 0 < x) (eaa : aa = 1 + sg) (eqq : qq = x ^ 2 + aa * x + aa)
    (etaus : taus = 4 * eta / (P * (3 + 2 * sg))) :
    x * Rf * (aa * P * Rf ^ 3 / (x * Rf) ^ 3 - P - 2 * (sg * P * Rf / 2) / (x * Rf)) / (4 * eta) / Rf = (1 - x) * qq / ((3 + 2 * sg) * taus * x ^ 2) := by
  subst etaus eqq eaa
  field_simp
  ring

/-- For x ≠ 1, the integrand (3 + 2·sg)·x²/((1 − x)·qq) of the separated growth law splits into the partial fractions 1/(1 − x) − aa·(2x + 1)/qq. -/
theorem time_integrand_partial_fractions (sg x aa qq : ℝ) (hsg : 0 < sg) (hx : 0 < x) (hne : (1 - x) * qq ≠ 0) (hne1 : 1 - x ≠ 0)
    (eaa : aa = 1 + sg) (eqq : qq = x ^ 2 + aa * x + aa) :
    (3 + 2 * sg) * x ^ 2 / ((1 - x) * qq) = 1 / (1 - x) - aa * (2 * x + 1) / qq := by
  subst eqq eaa
  field_simp
  ring

/-- Completing the square in the quadratic factor of the growth rate gives 4·qq = (2x + aa)² + aa·(3 − sg). -/
theorem quadratic_factor_completed_square (sg x aa qq : ℝ) (hsg : 0 < sg) (hx : 0 < x) (eaa : aa = 1 + sg)
    (eqq : qq = x ^ 2 + aa * x + aa) :
    4 * qq = (2 * x + aa) ^ 2 + aa * (3 - sg) := by
  subst eqq eaa
  ring

/-- For x > 0, the derivative of −2/(2x + 4) is 1/(x² + 4x + 4), which is 1/qq in the case sg = 3. -/
theorem antiderivative_of_inverse_quadratic_at_sg_three (x : ℝ) (hx : 0 < x) :
    deriv (fun x ↦ (-2) / (2 * x + 4)) x = 1 / (x ^ 2 + 4 * x + 4) := by
  have hder : HasDerivAt (fun x ↦ (-2) / (2 * x + 4)) _ x :=
    (hasDerivAt_const _ (-2)).fun_div (((hasDerivAt_id' _).const_mul 2).add_const 4) (by positivity)
  rw [hder.deriv]
  field_simp
  ring

/-- For t > 0, the cubed radius Y3 = Rf³ + (R0s³ − Rf³)·exp(−3·P·t/(4·eta)) satisfies dY3/dt = 3(P·Rf³ − P·Y3)/(4·eta). This is the growth law without surface tension, with C = P·Rf³. -/
theorem cubed_radius_solves_growth_law_without_surface_tension (eta P R0s Rf t Y3 : ℝ) (heta : 0 < eta) (hP : 0 < P) (hR0s : 0 < R0s) (hRf : 0 < Rf)
    (ht : 0 < t) (eY3 : Y3 = Rf ^ 3 + (R0s ^ 3 - Rf ^ 3) * exp ((-3) * P * t / (4 * eta))) :
    deriv (fun t ↦ Rf ^ 3 + (R0s ^ 3 - Rf ^ 3) * exp ((-3) * P * t / (4 * eta))) t = 3 * (P * Rf ^ 3 - P * Y3) / (4 * eta) := by
  subst eY3
  have hder : HasDerivAt (fun t ↦ Rf ^ 3 + (R0s ^ 3 - Rf ^ 3) * exp ((-3) * P * t / (4 * eta))) _ t :=
    ((((hasDerivAt_id' _).const_mul ((-3) * P)).div_const (4 * eta)).exp.const_mul (R0s ^ 3 - Rf ^ 3)).const_add (Rf ^ 3)
  rw [hder.deriv]
  ring

/-- For positive Rd and Rdd, the acceleration ∂u/∂t + u·∂u/∂r of a silica element, with ∂u/∂t written by the chain rule through Rb and Rd, equals (Rb²·Rdd + 2·Rb·Rd²)/r² − 2·Rb⁴·Rd²/r⁵. -/
theorem acceleration_of_silica_element (r Rb Rd Rdd u acc : ℝ) (hr : 0 < r) (hRb : 0 < Rb) (hRd : 0 < Rd) (hRdd : 0 < Rdd)
    (eu : u = Rb ^ 2 * Rd / r ^ 2)
    (eacc : acc = deriv (fun Rb ↦ Rb ^ 2 * Rd / r ^ 2) Rb * Rd + deriv (fun Rd ↦ Rb ^ 2 * Rd / r ^ 2) Rd * Rdd + u * deriv (fun r ↦ Rb ^ 2 * Rd / r ^ 2) r) :
    acc = (Rb ^ 2 * Rdd + 2 * Rb * Rd ^ 2) / r ^ 2 - 2 * Rb ^ 4 * Rd ^ 2 / r ^ 5 := by
  subst eacc eu
  have hder1 : HasDerivAt (fun Rb ↦ Rb ^ 2 * Rd / r ^ 2) _ Rb :=
    (((hasDerivAt_id' _).fun_pow 2).mul_const Rd).div_const (r ^ 2)
  have hder2 : HasDerivAt (fun Rd ↦ Rb ^ 2 * Rd / r ^ 2) _ Rd :=
    ((hasDerivAt_id' _).const_mul (Rb ^ 2)).div_const (r ^ 2)
  have hder3 : HasDerivAt (fun r ↦ Rb ^ 2 * Rd / r ^ 2) _ r :=
    (hasDerivAt_const _ (Rb ^ 2 * Rd)).fun_div ((hasDerivAt_id' _).fun_pow 2) (by positivity)
  rw [hder1.deriv, hder2.deriv, hder3.deriv]
  field_simp
  ring

/-- The inertial term per unit density, Rb·Rdd + 3·Rd²/2, evaluated with Rd = Fr and Rdd = (dFr/dRb)·Fr, equals −Fr·(C/Rb² + 5·P·Rb + 6·gam)/(8·eta). -/
theorem inertial_term_on_creeping_solution (Rb eta gam P C Fr : ℝ) (hRb : 0 < Rb) (heta : 0 < eta) (hgam : 0 < gam) (hP : 0 < P)
    (hC : 0 < C) (eFr : Fr = Rb * (C / Rb ^ 3 - P - 2 * gam / Rb) / (4 * eta)) :
    Rb * deriv (fun Rb ↦ Rb * (C / Rb ^ 3 - P - 2 * gam / Rb) / (4 * eta)) Rb * Fr + 3 * Fr ^ 2 / 2 = (-Fr) * (C / Rb ^ 2 + 5 * P * Rb + 6 * gam) / (8 * eta) := by
  subst eFr
  have hder : HasDerivAt (fun Rb ↦ Rb * (C / Rb ^ 3 - P - 2 * gam / Rb) / (4 * eta)) _ Rb :=
    ((hasDerivAt_id' _).fun_mul ((((hasDerivAt_const _ C).fun_div ((hasDerivAt_id' _).fun_pow 3) (by positivity)).sub_const P).fun_sub ((hasDerivAt_const _ (2 * gam)).fun_div (hasDerivAt_id' _) (by positivity)))).div_const (4 * eta)
  rw [hder.deriv]
  field_simp
  ring

/-- On the creeping solution, the signed ratio of the inertial term rho·(Rb·Rdd + 3·Rd²/2) to the viscous term 4·eta·Rd/Rb, written with the common factor Rd = Fr cancelled, equals −rho·(C/Rb + 5·P·Rb² + 6·gam·Rb)/(32·eta²). -/
theorem ratio_of_inertial_to_viscous_term (Rb eta gam P C rho Fr : ℝ) (hRb : 0 < Rb) (heta : 0 < eta) (hgam : 0 < gam) (hP : 0 < P)
    (hC : 0 < C) (hrho : 0 < rho)
    (eFr : Fr = Rb * (C / Rb ^ 3 - P - 2 * gam / Rb) / (4 * eta)) :
    rho * Rb * (Rb * deriv (fun Rb ↦ Rb * (C / Rb ^ 3 - P - 2 * gam / Rb) / (4 * eta)) Rb + 3 * Fr / 2) / (4 * eta) = (-rho) * (C / Rb + 5 * P * Rb ^ 2 + 6 * gam * Rb) / (32 * eta ^ 2) := by
  subst eFr
  have hder : HasDerivAt (fun Rb ↦ Rb * (C / Rb ^ 3 - P - 2 * gam / Rb) / (4 * eta)) _ Rb :=
    ((hasDerivAt_id' _).fun_mul ((((hasDerivAt_const _ C).fun_div ((hasDerivAt_id' _).fun_pow 3) (by positivity)).sub_const P).fun_sub ((hasDerivAt_const _ (2 * gam)).fun_div (hasDerivAt_id' _) (by positivity)))).div_const (4 * eta)
  rw [hder.deriv]
  field_simp
  ring

end ViscousGrowthOfAGasBubble
